import Mathlib

/-!
# Regret identities for a lower-confidence-bound search

A function f, such as the scaled energy of Pt–Ni arrangements, is minimised over Nq candidates. Its Gaussian prior has variance at most 1; readings carry independent Gaussian noise of variance v. Each step evaluates the candidate minimising the lower confidence bound, posterior mean minus √bq times posterior standard deviation. At step x, treated as real, bq = 2 ln(Nq·x²π²/(6·dq)), with dq the allowed failure probability. At the chosen point, ft, mt, st are f and its posterior mean and standard deviation before evaluation; fs, ms, ss are the same at a true minimiser. The regret is ft − fs. With gq bounding the information gain of x evaluations and Lq = ln(1 + 1/v), U = √(8·bq·gq/(Lq·x)) bounds the mean regret, and W = √(4·v·bq·(exp(2·gq/x) − 1)) bounds the regret of the step with smallest pre-evaluation variance.
-/

open Real

namespace RegretIdentitiesForALowerConfidence

/-- The regret ft − fs is the sum of four terms: f minus its upper confidence bound mt + √bq·st at the chosen point, the lower confidence bound at the chosen point minus that at the minimiser, the lower confidence bound minus f at the minimiser, and the band width 2√bq·st. -/
theorem regret_decomposition_by_confidence_bounds (bq ft fs mt ms st ss : ℝ) (hbq : 0 < bq) :
    ft - mt - √bq * st + (mt - √bq * st - (ms - √bq * ss)) + (ms - √bq * ss - fs) + 2 * √bq * st = ft - fs := by
  ring

/-- For positive x, Nq and dq, x times the derivative of the confidence parameter 2 ln(Nq·x²π²/(6·dq)) with respect to the step number x equals 4. That is, its derivative with respect to ln x is 4. -/
theorem confidence_parameter_deriv_in_log_step_eq_four (x Nq dq : ℝ) (hx : 0 < x) (hNq : 0 < Nq) (hdq : 0 < dq) :
    x * deriv (fun x ↦ 2 * log (Nq * x ^ 2 * π ^ 2 / (6 * dq))) x = 4 := by
  have hder : HasDerivAt (fun x ↦ 2 * log (Nq * x ^ 2 * π ^ 2 / (6 * dq))) _ x :=
    ((((((hasDerivAt_id' _).fun_pow 2).const_mul Nq).mul_const (π ^ 2)).div_const (6 * dq)).log (by positivity)).const_mul 2
  rw [hder.deriv]
  field_simp
  ring

/-- For positive x, v, bq, gq and Lq, the ratio W²/U² of the squared regret bounds equals v·Lq·(exp(z) − 1)/z with z = 2·gq/x. The confidence parameter bq cancels. -/
theorem squared_ratio_of_regret_bounds (x v bq gq Lq : ℝ) (hx : 0 < x) (hv : 0 < v) (hbq : 0 < bq) (hgq : 0 < gq) (hLq : 0 < Lq) :
    4 * v * bq * (exp (2 * gq / x) - 1) / (8 * bq * gq / (Lq * x)) = v * Lq * (exp (2 * gq / x) - 1) / (2 * gq / x) := by
  field_simp
  ring

end RegretIdentitiesForALowerConfidence
